import Mathlib

/-!
# Hydrogen coverage of a model surface under an atomic hydrogen beam

A constant flux FF of hydrogen atoms strikes an initially hydrogen-free model surface with NN equivalent sites per unit area, each holding at most one atom. An atom sticks to an empty site with probability ss, or abstracts the atom on an occupied site with probability pp. Each adsorbed atom is also lost thermally at the first-order rate kk. These five parameters are positive and independent of coverage. The occupied fraction θ is assumed to obey the site balance

NN·dθ/dt = ss·FF·(1 − θ) − pp·FF·θ − kk·NN·θ,

where t is time. The steady coverage is thS = ss/(ss + pp + kk·NN/FF), the time constant is tauS = NN/((ss + pp)·FF + kk·NN), and sol = thS·(1 − exp(−t/tauS)) is the coverage at time t. The saturation coverage ss/(ss + pp) is the steady coverage without thermal loss, and xS = kk·NN/((ss + pp)·FF) is the dimensionless thermal loss parameter.
-/

open Real

namespace HydrogenCoverageOfAModelSurface

/-- For t > 0, the coverage thS·(1 − exp(−t/tauS)) satisfies the site balance: NN times its time derivative equals the sticking rate minus the abstraction and thermal loss rates, all per unit area. -/
theorem coverage_satisfies_site_balance (t ss pp kk FF NN tauS thS sol : ℝ) (ht : 0 < t) (hss : 0 < ss) (hpp : 0 < pp)
    (hkk : 0 < kk) (hFF : 0 < FF) (hNN : 0 < NN)
    (etauS : tauS = NN / ((ss + pp) * FF + kk * NN))
    (ethS : thS = ss / (ss + pp + kk * NN / FF)) (esol : sol = thS * (1 - exp ((-t) / tauS))) :
    NN * deriv (fun t ↦ ss / (ss + pp + kk * NN / FF) * (1 - exp ((-t) / (NN / ((ss + pp) * FF + kk * NN))))) t = ss * FF * (1 - sol) - pp * FF * sol - kk * NN * sol := by
  subst esol ethS etauS
  have hder : HasDerivAt (fun t ↦ ss / (ss + pp + kk * NN / FF) * (1 - exp ((-t) / (NN / ((ss + pp) * FF + kk * NN))))) _ t :=
    (((hasDerivAt_id' _).fun_neg.div_const (NN / ((ss + pp) * FF + kk * NN))).exp.const_sub 1).const_mul (ss / (ss + pp + kk * NN / FF))
  rw [hder.deriv]
  field_simp
  ring

/-- The coverage thS·(1 − exp(−t/tauS)) vanishes at t = 0. -/
theorem coverage_is_initially_zero (ss pp kk FF NN : ℝ) (hss : 0 < ss) (hpp : 0 < pp) (hkk : 0 < kk) (hFF : 0 < FF)
    (hNN : 0 < NN) :
    ss / (ss + pp + kk * NN / FF) * (1 - exp ((-0) / (NN / ((ss + pp) * FF + kk * NN)))) = 0 := by
  norm_num

/-- The steady coverage equals the saturation coverage ss/(ss + pp) divided by 1 + xS. -/
theorem steady_coverage_in_terms_of_saturation_coverage (ss pp kk FF NN thS xS : ℝ) (hss : 0 < ss) (hpp : 0 < pp) (hkk : 0 < kk) (hFF : 0 < FF)
    (hNN : 0 < NN) (ethS : thS = ss / (ss + pp + kk * NN / FF))
    (exS : xS = kk * NN / ((ss + pp) * FF)) :
    thS = ss / (ss + pp) / (1 + xS) := by
  subst exS ethS
  field_simp

/-- The relative shortfall of the steady coverage from the saturation coverage equals xS/(1 + xS). -/
theorem relative_shortfall_from_saturation (ss pp kk FF NN thS xS : ℝ) (hss : 0 < ss) (hpp : 0 < pp) (hkk : 0 < kk) (hFF : 0 < FF)
    (hNN : 0 < NN) (ethS : thS = ss / (ss + pp + kk * NN / FF))
    (exS : xS = kk * NN / ((ss + pp) * FF)) :
    1 - thS / (ss / (ss + pp)) = xS / (1 + xS) := by
  subst exS ethS
  field_simp
  ring

/-- The flux times the derivative of the logarithm of the steady coverage with respect to flux, with the other parameters fixed, equals xS/(1 + xS). -/
theorem logarithmic_flux_sensitivity_of_steady_coverage (ss pp kk FF NN xS : ℝ) (hss : 0 < ss) (hpp : 0 < pp) (hkk : 0 < kk) (hFF : 0 < FF)
    (hNN : 0 < NN) (exS : xS = kk * NN / ((ss + pp) * FF)) :
    FF * deriv (fun FF ↦ log (ss / (ss + pp + kk * NN / FF))) FF = xS / (1 + xS) := by
  subst exS
  have hder : HasDerivAt (fun FF ↦ log (ss / (ss + pp + kk * NN / FF))) _ FF :=
    ((hasDerivAt_const _ ss).fun_div (((hasDerivAt_const _ (kk * NN)).fun_div (hasDerivAt_id' _) (by positivity)).const_add (ss + pp)) (by positivity)).log (by positivity)
  rw [hder.deriv]
  field_simp
  ring

end HydrogenCoverageOfAModelSurface
